import Mathlib

/-!
# Squared lengths in the hexagonal lattice of graphene

Graphene is modelled as a flat, infinite honeycomb net of identical point atoms. Its translation lattice is hexagonal, with lattice parameter a and primitive basis a₁ = a(1, 0), a₂ = a(−1/2, √3/2) in Cartesian components: two vectors of equal length at 120°. In both theorems, the real numbers x and y are the fractional coordinates of a vector xa₁ + ya₂, which is a lattice vector when x and y are integers. The Cartesian components of this vector, in units of a, are x − y/2 and √3·y/2. The expression x² − xy + y² is its squared length in units of a².
-/

open Real

namespace SquaredLengthsInTheHexagonalLattice

/-- The squares of the Cartesian components x − y/2 and √3·y/2 add up to x² − xy + y². This is the squared length of xa₁ + ya₂ in units of a². -/
theorem squared_length_in_fractional_coordinates (x y : ℝ) :
    (x - y / 2) ^ 2 + (√3 * y / 2) ^ 2 = x ^ 2 - x * y + y ^ 2 := by
  field_simp
  rw [Real.sq_sqrt (by positivity)]
  ring

/-- Four times x² − xy + y², the squared length of xa₁ + ya₂ in units of a², equals (2x − y)² + 3y². -/
theorem four_times_squared_length_as_weighted_sum_of_squares (x y : ℝ) :
    4 * (x ^ 2 - x * y + y ^ 2) = (2 * x - y) ^ 2 + 3 * y ^ 2 := by
  ring

end SquaredLengthsInTheHexagonalLattice
